import Mathlib

/-!
# Second-order vibrational perturbation constants of a one-dimensional well and barrier

A mass m moves in one dimension near a stationary point of a potential with value V₀, curvature k, and third and fourth derivatives f3 and f4; hb is ħ. The premise is the second-order energy V₀+G₀+ε+Cε², where ε is the energy of the purely quadratic problem, C = (f4−5·f3²/(3k))/(16k²) and G₀ = (ħ²/(mk))(f4/64−7·f3²/(576k)).

For a well, k = mw² and ε = ħw(n+½), with angular frequency w and quantum number n; l2 is the squared length ħ/(2mw). For a barrier, k = −mw², w is the imaginary angular frequency's magnitude, and ε = −ħwt. Here t = θ/π, where θ determines the transmission probability 1/(1+exp(2θ)).

The anharmonicity constant Cħ²k/m has closed forms xwell (well) and xbar (barrier); the shift G₀ has closed forms Gwell and Gbar. The quantities m, w and hb are positive.
-/

open Real

namespace SecondOrderVibrationalPerturbationConstantsOf

/-- For a well, k = mw², the anharmonicity constant Cħ²k/m equals xwell = (ħ²/(16m²w²))(f4 − 5·f3²/(3mw²)). -/
theorem well_anharmonicity_constant (f3 f4 m w hb xwell : ℝ) (hm : 0 < m) (hw : 0 < w) (hhb : 0 < hb)
    (exwell : xwell = hb ^ 2 / (16 * m ^ 2 * w ^ 2) * (f4 - 5 * f3 ^ 2 / (3 * m * w ^ 2))) :
    (f4 - 5 * f3 ^ 2 / (3 * (m * w ^ 2))) / (16 * (m * w ^ 2) ^ 2) * hb ^ 2 * (m * w ^ 2) / m = xwell := by
  subst exwell
  field_simp

/-- For a well, k = mw², the constant energy shift G₀ equals Gwell = (ħ²/(m²w²))(f4/64 − 7·f3²/(576mw²)). -/
theorem well_energy_shift (f3 f4 m w hb Gwell : ℝ) (hm : 0 < m) (hw : 0 < w) (hhb : 0 < hb)
    (eGwell : Gwell = hb ^ 2 / (m ^ 2 * w ^ 2) * (f4 / 64 - 7 * f3 ^ 2 / (576 * m * w ^ 2))) :
    hb ^ 2 / (m * (m * w ^ 2)) * (f4 / 64 - 7 * f3 ^ 2 / (576 * (m * w ^ 2))) = Gwell := by
  subst eGwell
  ring

/-- The quartic contribution (f4/24)·l2²·(6n² + 6n + 3) and the cubic contribution, (f3/6)²·l2³/(ħw) times the stated polynomial in n, add up to Gwell + xwell·(n + ½)² for every real n. -/
theorem well_quartic_and_cubic_terms_sum_to_quadratic_in_n_add_half (f3 f4 m w hb n Gwell l2 xwell : ℝ) (hm : 0 < m) (hw : 0 < w) (hhb : 0 < hb)
    (eGwell : Gwell = hb ^ 2 / (m ^ 2 * w ^ 2) * (f4 / 64 - 7 * f3 ^ 2 / (576 * m * w ^ 2)))
    (el2 : l2 = hb / (2 * m * w))
    (exwell : xwell = hb ^ 2 / (16 * m ^ 2 * w ^ 2) * (f4 - 5 * f3 ^ 2 / (3 * m * w ^ 2))) :
    f4 / 24 * l2 ^ 2 * (6 * n ^ 2 + 6 * n + 3) + (f3 / 6) ^ 2 * l2 ^ 3 / (hb * w) * (n * (n - 1) * (n - 2) / 3 + 9 * n ^ 3 - 9 * (n + 1) ^ 3 - (n + 1) * (n + 2) * (n + 3) / 3) = Gwell + xwell * (n + 1 / 2) ^ 2 := by
  subst exwell el2 eGwell
  field_simp
  ring

/-- For a barrier, k = −mw², the anharmonicity constant Cħ²k/m equals xbar = −(ħ²/(16m²w²))(f4 + 5·f3²/(3mw²)). -/
theorem barrier_anharmonicity_constant (f3 f4 m w hb xbar : ℝ) (hm : 0 < m) (hw : 0 < w) (hhb : 0 < hb)
    (hne : 16 * ((-m) * w ^ 2) ^ 2 ≠ 0) (hne1 : 3 * ((-m) * w ^ 2) ≠ 0)
    (exbar : xbar = (-hb ^ 2) / (16 * m ^ 2 * w ^ 2) * (f4 + 5 * f3 ^ 2 / (3 * m * w ^ 2))) :
    (f4 - 5 * f3 ^ 2 / (3 * ((-m) * w ^ 2))) / (16 * ((-m) * w ^ 2) ^ 2) * hb ^ 2 * ((-m) * w ^ 2) / m = xbar := by
  subst exbar
  field_simp
  ring

/-- For a barrier, k = −mw², the constant energy shift G₀ equals Gbar = −(ħ²/(m²w²))(f4/64 + 7·f3²/(576mw²)). -/
theorem barrier_energy_shift (f3 f4 m w hb Gbar : ℝ) (hm : 0 < m) (hw : 0 < w) (hhb : 0 < hb)
    (hne : m * ((-m) * w ^ 2) ≠ 0) (hne1 : 576 * ((-m) * w ^ 2) ≠ 0)
    (eGbar : Gbar = (-hb ^ 2) / (m ^ 2 * w ^ 2) * (f4 / 64 + 7 * f3 ^ 2 / (576 * m * w ^ 2))) :
    hb ^ 2 / (m * ((-m) * w ^ 2)) * (f4 / 64 - 7 * f3 ^ 2 / (576 * ((-m) * w ^ 2))) = Gbar := by
  subst eGbar
  ring

/-- With k = −mw² and ε = −ħwt, the energy measured from the barrier top, G₀ + ε + Cε², equals Gbar − ħwt − xbar·t². -/
theorem barrier_energy_quadratic_in_barrier_parameter (f3 f4 t m w hb Gbar xbar : ℝ) (hm : 0 < m) (hw : 0 < w) (hhb : 0 < hb)
    (hne : m * ((-m) * w ^ 2) ≠ 0) (hne1 : 576 * ((-m) * w ^ 2) ≠ 0)
    (hne2 : 16 * ((-m) * w ^ 2) ^ 2 ≠ 0) (hne3 : 3 * ((-m) * w ^ 2) ≠ 0)
    (eGbar : Gbar = (-hb ^ 2) / (m ^ 2 * w ^ 2) * (f4 / 64 + 7 * f3 ^ 2 / (576 * m * w ^ 2)))
    (exbar : xbar = (-hb ^ 2) / (16 * m ^ 2 * w ^ 2) * (f4 + 5 * f3 ^ 2 / (3 * m * w ^ 2))) :
    hb ^ 2 / (m * ((-m) * w ^ 2)) * (f4 / 64 - 7 * f3 ^ 2 / (576 * ((-m) * w ^ 2))) + (-hb) * w * t + (f4 - 5 * f3 ^ 2 / (3 * ((-m) * w ^ 2))) / (16 * ((-m) * w ^ 2) ^ 2) * (hb * w * t) ^ 2 = Gbar - hb * w * t - xbar * t ^ 2 := by
  subst exbar eGbar
  field_simp
  ring

/-- When the third derivative f3 is zero, the barrier's energy shift is one quarter of its anharmonicity constant. -/
theorem barrier_shift_eq_quarter_anharmonicity_without_cubic_term (f4 m w hb : ℝ) (hm : 0 < m) (hw : 0 < w) (hhb : 0 < hb) :
    (-hb ^ 2) / (m ^ 2 * w ^ 2) * (f4 / 64 + 7 * 0 ^ 2 / (576 * m * w ^ 2)) = (-hb ^ 2) / (16 * m ^ 2 * w ^ 2) * (f4 + 5 * 0 ^ 2 / (3 * m * w ^ 2)) / 4 := by
  ring

end SecondOrderVibrationalPerturbationConstantsOf
